import Mathlib

/-!
# Noise variance, spectrum and covariance of a two-pole temporal-contrast pixel

A temporal-contrast pixel under constant illumination is modelled by Gaussian white noise passing through two cascaded linear first-order low-pass stages, each with unit gain at zero frequency. The output x is the stationary deviation of the filtered logarithmic intensity from its mean. The symbols a and b are the poles of the first and second stage, as angular frequencies; Sn is the two-sided spectral density of the input noise; y is an angular frequency; tau is a time lag. All are positive.

In this model the first stage's output has variance a·Sn/2, and x has variance s² = Sn·a·b/(2(a+b)) and spectral density Sn/((1+y²/a²)(1+y²/b²)). The covariance of x is the Fourier transform of this density, under which 1/(y²+a²) becomes exp(−a·tau)/(2a), and likewise for b. These facts are taken as given; the theorems are algebraic identities between the resulting expressions.
-/

open Real

namespace NoiseVarianceSpectrumAndCovarianceOf

/-- The output variance s² = Sn·a·b/(2(a+b)), multiplied by 1 + a/b, equals the first-stage variance a·Sn/2. -/
theorem first_stage_variance_eq_factor_mul_output_variance (a b Sn : ℝ) (ha : 0 < a) (hb : 0 < b) (hSn : 0 < Sn) :
    (1 + a / b) * Sn * a * b / (2 * (a + b)) = a * Sn / 2 := by
  field_simp
  ring

/-- For unequal poles, the output spectral density at angular frequency y equals Sn·a²·b²/(b² − a²) times the difference of Lorentzians 1/(y² + a²) − 1/(y² + b²). -/
theorem two_pole_spectrum_partial_fractions (a b Sn y : ℝ) (ha : 0 < a) (hb : 0 < b) (hSn : 0 < Sn) (hy : 0 < y)
    (hne : b ^ 2 - a ^ 2 ≠ 0) :
    Sn / ((1 + y ^ 2 / a ^ 2) * (1 + y ^ 2 / b ^ 2)) = Sn * a ^ 2 * b ^ 2 / (b ^ 2 - a ^ 2) * (1 / (y ^ 2 + a ^ 2) - 1 / (y ^ 2 + b ^ 2)) := by
  field_simp
  ring

/-- For unequal poles and a positive lag tau, the covariance expression Sn·a²·b²/(b² − a²) · (exp(−a·tau)/(2a) − exp(−b·tau)/(2b)) equals the output variance s² times the correlation function (b·exp(−a·tau) − a·exp(−b·tau))/(b − a). -/
theorem covariance_expression_eq_variance_mul_correlation (a b Sn tau : ℝ) (ha : 0 < a) (hb : 0 < b) (hSn : 0 < Sn) (htau : 0 < tau)
    (hne : b ^ 2 - a ^ 2 ≠ 0) (hne1 : b - a ≠ 0) :
    Sn * a ^ 2 * b ^ 2 / (b ^ 2 - a ^ 2) * (exp ((-a) * tau) / (2 * a) - exp ((-b) * tau) / (2 * b)) = Sn * a * b / (2 * (a + b)) * (b * exp ((-a) * tau) - a * exp ((-b) * tau)) / (b - a) := by
  field_simp
  ring

end NoiseVarianceSpectrumAndCovarianceOf
